import Mathlib

/-!
# Energy difference between A-centred and B-centred lamellae on a guiding stripe

Upright lamellae of two blocks, A and B, run parallel to a flat stripe on a substrate. The pattern is rigid with sharp walls, and each domain is half a period wide. Alternating cells of this width, C and O, divide the surface, with a C cell centred on the stripe. In the A-centred pattern A fills the C cells and B the O cells; in the B-centred pattern they are swapped.

gA and gB are the surface energies per unit area of A and B on the stripe, bA and bB those on the background. cC and cO are the total widths of the stripe lying under C cells and under O cells, and L is the lamellar period. Pattern energies are substrate contact energies per unit length along the stripe.
-/

open Real

namespace EnergyDifferenceBetweenACentredAnd

/-- The stripe's contribution to the energy of the A-centred pattern minus its contribution for the B-centred pattern is −(gB − gA)·(cC − cO). This is minus the surface energy contrast times the difference between the stripe widths under C and O cells. -/
theorem stripe_energy_difference_between_centrings (gA gB cC cO : ℝ) (hgA : 0 < gA) (hgB : 0 < gB) (hcC : 0 < cC) (hcO : 0 < cO) :
    cC * gA + cO * gB - (cC * gB + cO * gA) = (-(gB - gA)) * (cC - cO) := by
  ring

/-- For a stripe of width L/2 in a window one period wide, with background on the other half, the energy of the A-centred pattern minus that of the B-centred pattern is −((gB − gA) − (bB − bA))·L/2. The background contrast is thus subtracted from the stripe contrast. -/
theorem half_period_stripe_energy_difference_with_background_contrast (gA gB bA bB L : ℝ) (hgA : 0 < gA) (hgB : 0 < gB) (hbA : 0 < bA) (hbB : 0 < bB)
    (hL : 0 < L) :
    L / 2 * gA + L / 2 * bB - (L / 2 * gB + L / 2 * bA) = (-(gB - gA - (bB - bA))) * L / 2 := by
  ring

end EnergyDifferenceBetweenACentredAnd
